import Mathlib

/-!
# Thermal noise and power relaxation in a spin-torque oscillator

A spin-torque oscillator is described by a complex amplitude of modulus r and dimensionless power r².

Without drive, its angular frequency is w + nl·r², and its energy is lam·(w·r² + nl·r⁴/2), where lam is the action per unit of power. The amplitude damping rate at r is gpl, and th is the thermal energy k_B·T. The isotropic white noise f has strength dnoise at r, with ⟨f(t)f*(t′)⟩ = 2·dnoise·δ(t − t′), so the diffusion coefficient in the amplitude plane is dnoise/2. The unnormalised Boltzmann density in this plane is rho.

With drive, x is the power. The amplitude damping rate is g0·(1 + qd·x), and the spin torque supplies the negative damping rate sg·(1 − x). The two rates are equal at x = x0.
-/

open Real

namespace ThermalNoiseAndPowerRelaxationIn

/-- For the Boltzmann density and the noise strength dnoise = gpl·th/(lam·(w + nl·r²)), the outward radial diffusion flux equals the inward flux due to damping, gpl·r·rho. -/
theorem diffusion_flux_balances_damping_flux (r lam w nl gpl th dnoise rho : ℝ) (hr : 0 < r) (hlam : 0 < lam) (hw : 0 < w)
    (hnl : 0 < nl) (hgpl : 0 < gpl) (hth : 0 < th)
    (ednoise : dnoise = gpl * th / (lam * (w + nl * r ^ 2)))
    (erho : rho = exp ((-lam) * (w * r ^ 2 + nl * r ^ 4 / 2) / th)) :
    (-dnoise) / 2 * deriv (fun r ↦ exp ((-lam) * (w * r ^ 2 + nl * r ^ 4 / 2) / th)) r = gpl * r * rho := by
  subst erho ednoise
  have hder : HasDerivAt (fun r ↦ exp ((-lam) * (w * r ^ 2 + nl * r ^ 4 / 2) / th)) _ r :=
    ((((((hasDerivAt_id' _).fun_pow 2).const_mul w).fun_add ((((hasDerivAt_id' _).fun_pow 4).const_mul nl).div_const 2)).const_mul (-lam)).div_const th).exp
  rw [hder.deriv]
  field_simp
  ring

/-- The net rate of power loss is twice the difference between damping and negative damping, times the power x. Its derivative with respect to x at the balance point x0 is 2·x0·(g0·qd + sg). -/
theorem deriv_net_power_loss_at_balance (g0 qd sg x0 : ℝ) (hg0 : 0 < g0) (hqd : 0 < qd) (hsg : 0 < sg)
    (ex0 : x0 = (sg - g0) / (sg + g0 * qd)) :
    deriv (fun x ↦ 2 * (g0 * (1 + qd * x) - sg * (1 - x)) * x) x0 = 2 * x0 * (g0 * qd + sg) := by
  subst ex0
  have hder : HasDerivAt (fun x ↦ 2 * (g0 * (1 + qd * x) - sg * (1 - x)) * x) _ ((sg - g0) / (sg + g0 * qd)) :=
    ((((((hasDerivAt_id' _).const_mul qd).const_add 1).const_mul g0).fun_sub (((hasDerivAt_id' _).const_sub 1).const_mul sg)).const_mul 2).fun_mul (hasDerivAt_id' _)
  rw [hder.deriv]
  field_simp
  ring

end ThermalNoiseAndPowerRelaxationIn
